import Mathlib

/-!
# Tunnelling through a reverse-biased Schottky contact: current prefactor and exponent

Electrons tunnel from a metal into an n-type semiconductor under reverse bias. The field is uniform and the image force is neglected, so the barrier is triangular. Parallel wave vector is conserved, the metal offers one incoming state with two spins for each parallel wave vector and energy, and no electrons return.

The semiconductor's isotropic effective mass is mb, the thermal energy (Boltzmann's constant times temperature) is t, the elementary charge is q1, and Planck's constant is hh, so hh/(2π) is the reduced one.

Let u be the depth below the barrier top of the energy left for motion across the interface. With WKB transmission and a Boltzmann tail for the supply, the current integrand is largest at u = u₊. Then z = √(u/u₊) − 1, and the integrand's exponent, counted from its value at the barrier top, is measured in units of u₊/t.
-/

open Real

namespace TunnellingThroughAReverseBiasedSchottky

/-- The factors from charge, spin, state counting and thermal occupation combine to 4π·q1·mb·t/hh³, the prefactor of the energy integral for the current density. -/
theorem current_prefactor_eq_in_planck_constant (mb t q1 hh : ℝ) (hmb : 0 < mb) (ht : 0 < t) (hq1 : 0 < q1) (hhh : 0 < hh) :
    2 * q1 * mb * t / (hh * 2 * π * (hh / (2 * π)) ^ 2) = 4 * π * q1 * mb * t / hh ^ 3 := by
  field_simp
  ring

/-- The scaled exponent, written with 1 + z = √(u/u₊), equals 1/3 − z² − 2z³/3 exactly. -/
theorem tunnelling_exponent_expanded_about_maximum (z : ℝ) :
    (1 + z) ^ 2 - 2 * (1 + z) ^ 3 / 3 = 1 / 3 - z ^ 2 - 2 * z ^ 3 / 3 := by
  ring

end TunnellingThroughAReverseBiasedSchottky
